import Mathlib

/-!
# Lead ion uptake through a boundary layer

Lead ions from a bath of constant concentration C diffuse through a boundary layer and adsorb on the free sites of an initially clean, gold-covered wafer with trenches. The concentration profile in the layer is linear and quasi-steady, the concentration inside the trenches equals that at their mouths, each ion occupies one site, and none desorbs.

The coverage x is the occupied fraction of the sites, between 0 and 1. The parameter b = GAkd/D contains the site density G per real area, the ratio A of real to projected area, the capture rate constant k, the layer thickness d and the diffusivity D. In this model, 1/(1 + b(1 − x)) is the concentration at the trench mouths divided by C, and b·x − log(1 − x) is the time to reach coverage x, multiplied by kC.
-/

open Real

namespace LeadIonUptakeThroughABoundary

/-- If the concentration at the trench mouths is 1/(1 + b(1 − x)) of the bath concentration, the drop across the layer is b(1 − x)/(1 + b(1 − x)) of the bath concentration. -/
theorem relative_concentration_drop_across_layer (x b : ℝ) (hx : 0 < x) (hb : 0 < b) (hne : 1 + b * (1 - x) ≠ 0) :
    1 - 1 / (1 + b * (1 - x)) = b * (1 - x) / (1 + b * (1 - x)) := by
  field_simp
  ring

/-- At fixed coverage x, the logarithmic derivative of the scaled uptake time b·x − log(1 − x) with respect to log b equals the fraction of this time that is due to the transport term b·x. -/
theorem log_derivative_of_uptake_time_eq_transport_fraction (x b : ℝ) (hx : 0 < x) (hb : 0 < b) (hne : b * x - log (1 - x) ≠ 0) :
    b * deriv (fun b ↦ log (b * x - log (1 - x))) b = b * x / (b * x - log (1 - x)) := by
  have hder : HasDerivAt (fun b ↦ log (b * x - log (1 - x))) _ b :=
    (((hasDerivAt_id' _).mul_const x).sub_const (log (1 - x))).log hne
  rw [hder.deriv]
  ring

end LeadIonUptakeThroughABoundary
